import Mathlib

/-!
# An elliptical abrasive between two parallel faces: contact point and force ratio

A rigid elliptical particle with semi-axes a > b lies between two parallel faces, the upper one loaded and driven in the +x direction; y points upward. The angle th is the clockwise tilt from the flat position. Measured from the centre, the outline with parameter u is x = a cos u cos th + b sin u sin th, y = −a cos u sin th + b sin u cos th. H is half the gap, and ell is the distance by which the upper contact trails the centre. Without weight, inertia, adhesion or fluid forces, torque balance makes the ratio of tangential to normal contact force equal to ell/H; gs denotes this ratio. The aspect ratio is k = a/b. With z = k tan th, the force ratio is (k − 1/k)z/(1 + z²).
-/

open Real

namespace AnEllipticalAbrasiveBetweenTwoParallel

/-- At the outline point with cos u = −a sin th / H and sin u = b cos th / H, the height y equals H, where H = √(a² sin² th + b² cos² th). -/
theorem height_at_upper_contact_eq_half_gap (th a b H : ℝ) (ha : 0 < a) (hb : 0 < b) (hne : H ≠ 0)
    (eH : H = √(a ^ 2 * (sin th) ^ 2 + b ^ 2 * (cos th) ^ 2)) :
    (-a) * ((-a) * sin th / H) * sin th + b * (b * cos th / H) * cos th = H := by
  subst eH
  grind

/-- At the outline point with cos u = −a sin th / H and sin u = b cos th / H, the coordinate x equals −ell, where ell = (a² − b²) sin th cos th / H. -/
theorem x_at_upper_contact_eq_neg_offset (th a b H ell : ℝ) (ha : 0 < a) (hb : 0 < b) (hne : H ≠ 0)
    (eH : H = √(a ^ 2 * (sin th) ^ 2 + b ^ 2 * (cos th) ^ 2))
    (eell : ell = (a ^ 2 - b ^ 2) * sin th * cos th / H) :
    a * ((-a) * sin th / H) * cos th + b * (b * cos th / H) * sin th = -ell := by
  subst eell eH
  ring

/-- For a = kb, the contact offset divided by the half gap equals gs = (k² − 1) sin th cos th / (k² sin² th + cos² th), which depends only on the aspect ratio and the tilt. -/
theorem offset_over_half_gap_in_terms_of_aspect_ratio (th b k gs : ℝ) (hb : 0 < b) (hk : 0 < k) (hne : k ^ 2 * (sin th) ^ 2 + (cos th) ^ 2 ≠ 0)
    (hne1 : √((k * b) ^ 2 * (sin th) ^ 2 + b ^ 2 * (cos th) ^ 2) ≠ 0)
    (egs : gs = (k ^ 2 - 1) * sin th * cos th / (k ^ 2 * (sin th) ^ 2 + (cos th) ^ 2)) :
    ((k * b) ^ 2 - b ^ 2) * sin th * cos th / √((k * b) ^ 2 * (sin th) ^ 2 + b ^ 2 * (cos th) ^ 2) / √((k * b) ^ 2 * (sin th) ^ 2 + b ^ 2 * (cos th) ^ 2) = gs := by
  subst egs
  field_simp
  rw [Real.sq_sqrt (by positivity)]
  ring

/-- For z > 0, the denominator 1 + z² of the force ratio, minus 2z, equals the square (1 − z)². -/
theorem force_ratio_denominator_sub_two_z_eq_square (z : ℝ) (hz : 0 < z) :
    1 + z ^ 2 - 2 * z = (1 - z) ^ 2 := by
  ring

end AnEllipticalAbrasiveBetweenTwoParallel
